import Mathlib

/-!
# Level splitting at the zone corner of the square and simple cubic lattices

An electron moves in a weak, real periodic potential with zero mean on a square or simple cubic lattice with lattice constant a. The potential is unchanged when coordinates, measured from a lattice site, are reversed or interchanged. At the zone corner it splits the lowest plane waves, four (square) or eight (cubic), treated here to first order and without spin.

w10 and w11 are the Fourier coefficients of the square-lattice potential for the reciprocal lattice vectors (1,0) and (1,1), in units of 2π/a. v1, v2 and v3 are those of the cubic potential for (1,0,0), (1,1,0) and (1,1,1). g0, g1, g2 and g3 are the cubic levels, measured from the common free-electron energy, whose waves are odd in 0, 1, 2 and 3 coordinates. s1, s2 and s3 are the parities (+1 even, −1 odd) of a cubic wave in the three coordinates.
-/

open Real

namespace LevelSplittingAtTheZoneCorner

/-- For the square lattice, take the distance from the doublet up to the level even in both coordinates, and the distance from the level odd in both coordinates up to the doublet. Their product is 4(w10² − w11²). -/
theorem square_doublet_spacing_product (w10 w11 : ℝ) :
    (w11 + 2 * w10 - (-w11)) * ((-w11) - (w11 - 2 * w10)) = 4 * (w10 ^ 2 - w11 ^ 2) := by
  ring

/-- The four cubic level shifts, weighted by their degeneracies 1, 3, 3 and 1, add up to zero. -/
theorem cubic_weighted_level_sum_eq_zero (v1 v2 v3 g0 g1 g2 g3 : ℝ) (eg0 : g0 = 3 * v1 + 3 * v2 + v3) (eg1 : g1 = v1 - v2 - v3)
    (eg2 : g2 = (-v1) - v2 + v3) (eg3 : g3 = (-3) * v1 + 3 * v2 - v3) :
    g0 + 3 * g1 + 3 * g2 + g3 = 0 := by
  subst eg3 eg2 eg1 eg0
  ring

/-- The cubic level with no odd coordinate minus the level with one odd coordinate is 2v1 + 4v2 + 2v3. -/
theorem cubic_spacing_zero_odd_to_one_odd (v1 v2 v3 g0 g1 : ℝ) (eg0 : g0 = 3 * v1 + 3 * v2 + v3) (eg1 : g1 = v1 - v2 - v3) :
    g0 - g1 = 2 * v1 + 4 * v2 + 2 * v3 := by
  subst eg1 eg0
  ring

/-- The cubic level with one odd coordinate minus the level with two is 2v1 − 2v3. -/
theorem cubic_spacing_one_odd_to_two_odd (v1 v2 v3 g1 g2 : ℝ) (eg1 : g1 = v1 - v2 - v3) (eg2 : g2 = (-v1) - v2 + v3) :
    g1 - g2 = 2 * v1 - 2 * v3 := by
  subst eg2 eg1
  ring

/-- The cubic level with two odd coordinates minus the level with three is 2v1 − 4v2 + 2v3. -/
theorem cubic_spacing_two_odd_to_three_odd (v1 v2 v3 g2 g3 : ℝ) (eg2 : g2 = (-v1) - v2 + v3) (eg3 : g3 = (-3) * v1 + 3 * v2 - v3) :
    g2 - g3 = 2 * v1 - 4 * v2 + 2 * v3 := by
  subst eg3 eg2
  ring

/-- The Fourier coefficient for (1,0,0) is obtained from the four cubic levels as (g0 + g1 − g2 − g3)/8. -/
theorem fourier_coefficient_100_from_levels (v1 v2 v3 g0 g1 g2 g3 : ℝ) (eg0 : g0 = 3 * v1 + 3 * v2 + v3) (eg1 : g1 = v1 - v2 - v3)
    (eg2 : g2 = (-v1) - v2 + v3) (eg3 : g3 = (-3) * v1 + 3 * v2 - v3) :
    (g0 + g1 - g2 - g3) / 8 = v1 := by
  subst eg3 eg2 eg1 eg0
  ring

/-- The Fourier coefficient for (1,1,0) is obtained from the four cubic levels as (g0 − g1 − g2 + g3)/8. -/
theorem fourier_coefficient_110_from_levels (v1 v2 v3 g0 g1 g2 g3 : ℝ) (eg0 : g0 = 3 * v1 + 3 * v2 + v3) (eg1 : g1 = v1 - v2 - v3)
    (eg2 : g2 = (-v1) - v2 + v3) (eg3 : g3 = (-3) * v1 + 3 * v2 - v3) :
    (g0 - g1 - g2 + g3) / 8 = v2 := by
  subst eg3 eg2 eg1 eg0
  ring

/-- The Fourier coefficient for (1,1,1) is obtained from the four cubic levels as (g0 − 3g1 + 3g2 − g3)/8. -/
theorem fourier_coefficient_111_from_levels (v1 v2 v3 g0 g1 g2 g3 : ℝ) (eg0 : g0 = 3 * v1 + 3 * v2 + v3) (eg1 : g1 = v1 - v2 - v3)
    (eg2 : g2 = (-v1) - v2 + v3) (eg3 : g3 = (-3) * v1 + 3 * v2 - v3) :
    (g0 - 3 * g1 + 3 * g2 - g3) / 8 = v3 := by
  subst eg3 eg2 eg1 eg0
  ring

/-- When the cosines cos(2πx/a) of the three coordinates in the cubic potential are replaced by their averages s1/2, s2/2 and s3/2, the result is the level shift written in terms of the parities. -/
theorem cubic_level_shift_from_cosine_averages (v1 v2 v3 s1 s2 s3 : ℝ) :
    2 * v1 * (s1 / 2 + s2 / 2 + s3 / 2) + 4 * v2 * (s1 * s2 / 4 + s2 * s3 / 4 + s3 * s1 / 4) + 8 * v3 * (s1 / 2) * (s2 / 2) * (s3 / 2) = v1 * (s1 + s2 + s3) + v2 * (s1 * s2 + s2 * s3 + s3 * s1) + v3 * s1 * s2 * s3 := by
  ring

end LevelSplittingAtTheZoneCorner
